import Mathlib

/-!
# Kernel corrections to the RPA correlation energy of the electron gas

For the spin-unpolarised electron gas (density n, Fermi wave vector k_F, Fermi energy E_F), the correlation energy is −1/(2π) times v(χ_λ−χ₀), integrated over imaginary frequency and coupling 0≤λ≤1 and summed over wave vectors q. Here v is the Coulomb interaction, χ₀ the non-interacting response, and 1/χ_λ = 1/χ₀−λ(1−G)v for the assumed exchange-correlation kernel −λGv. Setting G=0 gives the random-phase (RPA) response χ_R.

The symbols are x=−vχ₀, lam=λ, y=λx, Gs=G, zz=q/(2k_F) and kk=k_F.

The correction to the RPA energy has prefactor +1/(2π) and integrand Gλx²K/(1+y). The factor K is KA=χ_λ/χ₀ to all orders in the kernel, K1=χ_R/χ₀ to first order, and 1 in the SOSEX-like (second-order screened exchange) approximation.

The model χ₀ has one excitation energy Ω per wave vector, fixed by the free-gas structure factor through Ω/E_F = 4·zz²/S₀.
-/

open Real

namespace KernelCorrectionsToTheRpaCorrelation

/-- For positive x and λ, the difference v(χ_R − χ₀) = −x/(1 + λx) + x equals λx²/(1 + λx). -/
theorem v_times_rpa_minus_free_response (x lam : ℝ) (hx : 0 < x) (hlam : 0 < lam) :
    (-x) / (1 + lam * x) + x = lam * x ^ 2 / (1 + lam * x) := by
  field_simp
  ring

/-- Dividing the first-order factor K1 = 1/(1 + y) by 1 − Gy/(1 + y) gives the all-order factor KA = 1/(1 + (1 − G)y), for positive y and G and non-zero denominators. -/
theorem all_order_factor_from_first_order_factor (y Gs K1 KA : ℝ) (hy : 0 < y) (hGs : 0 < Gs) (hne : 1 + (1 - Gs) * y ≠ 0)
    (hne1 : 1 - Gs * y / (1 + y) ≠ 0) (eK1 : K1 = 1 / (1 + y))
    (eKA : KA = 1 / (1 + (1 - Gs) * y)) :
    K1 / (1 - Gs * y / (1 + y)) = KA := by
  subst eKA eK1
  field_simp
  ring

/-- The difference v(χ_R − χ_λ) = x/(1 + (1 − G)λx) − x/(1 + λx) equals Gλx²/[(1 + λx)(1 + (1 − G)λx)], for positive x, λ and G and non-zero denominators. -/
theorem v_times_rpa_minus_all_order_response (x lam Gs : ℝ) (hx : 0 < x) (hlam : 0 < lam) (hGs : 0 < Gs)
    (hne : 1 + (1 - Gs) * lam * x ≠ 0) (hne1 : (1 + lam * x) * (1 + (1 - Gs) * lam * x) ≠ 0) :
    x / (1 + (1 - Gs) * lam * x) - x / (1 + lam * x) = Gs * lam * x ^ 2 / ((1 + lam * x) * (1 + (1 - Gs) * lam * x)) := by
  grind

/-- The all-order factor minus the first-order factor, KA − K1, divided by the SOSEX-like factor minus the all-order factor, 1 − KA, equals G/[(1 − G)(1 + y)]. This holds for positive y and G and non-zero denominators. -/
theorem ratio_of_gaps_to_all_order_factor (y Gs K1 KA : ℝ) (hy : 0 < y) (hGs : 0 < Gs) (hne : 1 + (1 - Gs) * y ≠ 0)
    (hne1 : 1 - KA ≠ 0) (hne2 : (1 - Gs) * (1 + y) ≠ 0) (eK1 : K1 = 1 / (1 + y))
    (eKA : KA = 1 / (1 + (1 - Gs) * y)) :
    (KA - K1) / (1 - KA) = Gs / ((1 - Gs) * (1 + y)) := by
  subst eKA eK1
  grind

/-- With S₀ = (3·zz − zz³)/2, the free-gas structure factor for 0 < zz ≤ 1, the ratio Ω/E_F = 4·zz²/S₀ simplifies to 8·zz/(3 − zz²). -/
theorem excitation_energy_from_structure_factor (zz : ℝ) (hzz : 0 < zz) (hne : (3 * zz - zz ^ 3) / 2 ≠ 0) (hne1 : 3 - zz ^ 2 ≠ 0) :
    4 * zz ^ 2 / ((3 * zz - zz ^ 3) / 2) = 8 * zz / (3 - zz ^ 2) := by
  field_simp
  ring

/-- With n = k_F³/(3π²), the factor 4π(2k_F)³/[(2π)³n], which multiplies zz² d(zz) in the wave-vector integral per electron, equals 12. -/
theorem wave_vector_measure_prefactor_eq_twelve (kk : ℝ) (hkk : 0 < kk) :
    4 * π * (2 * kk) ^ 3 / ((2 * π) ^ 3 * kk ^ 3 / (3 * π ^ 2)) = 12 := by
  field_simp
  ring

end KernelCorrectionsToTheRpaCorrelation
